import Mathlib

/-!
# Electron capture by an ionised donor with a sink at finite depth

Electrons in a semiconductor are captured by an ionised donor, losing energy to acoustic phonons in the well −C/r. The band is isotropic and parabolic, the motion classical, and the electrons non-degenerate. The phonon energy is small against kT and the kinetic energy.

The occupancy f depends only on the energy E, counted from the band edge far from the donor. For E < 0 the downward flux per donor is J = (b/|E|)·(f + kT·df/dE), with b independent of E. In the steady state J is the same at every depth. Capture is final at E = −W, where f = 0.

In the theorems, u = |E|/kT is the depth below the band edge and w = W/kT the depth of the sink, both in units of kT.
-/

open Real

namespace ElectronCaptureByAnIonisedDonor

/-- The occupancy e^u·[(1 + u)·e^(−u) − (1 + w)·e^(−w)], in units of J·kT/b, satisfies the steady-state flux equation with the same downward flux J at every depth u. -/
theorem occupancy_profile_gives_constant_flux (u w : ℝ) (hu : 0 < u) (hw : 0 < w) :
    (exp u * ((1 + u) * exp (-u) - (1 + w) * exp (-w)) - deriv (fun u ↦ exp u * ((1 + u) * exp (-u) - (1 + w) * exp (-w))) u) / u = 1 := by
  have hder : HasDerivAt (fun u ↦ exp u * ((1 + u) * exp (-u) - (1 + w) * exp (-w))) _ u :=
    (hasDerivAt_id' _).exp.fun_mul ((((hasDerivAt_id' _).const_add 1).fun_mul (hasDerivAt_id' _).fun_neg.exp).sub_const ((1 + w) * exp (-w)))
  rw [hder.deriv]
  simp only [Real.exp_add, Real.exp_sub, Real.exp_neg]
  field_simp
  ring

/-- The weight u·e^(−u) with which the depth u contributes to the resistance against capture has the derivative (1 − u)·e^(−u) with respect to u. This derivative vanishes at the depth kT. -/
theorem deriv_capture_resistance_integrand (u : ℝ) (hu : 0 < u) :
    deriv (fun u ↦ u * exp (-u)) u = (1 - u) * exp (-u) := by
  have hder : HasDerivAt (fun u ↦ u * exp (-u)) _ u :=
    (hasDerivAt_id' _).fun_mul (hasDerivAt_id' _).fun_neg.exp
  rw [hder.deriv]
  ring

/-- The first correction (1 + w)·e^(−w) to the capture cross section, relative to that of a bottomless well, has the derivative −w·e^(−w) with respect to w. It therefore falls as the sink lies deeper in units of kT. -/
theorem deriv_first_cross_section_correction (w : ℝ) (hw : 0 < w) :
    deriv (fun w ↦ (1 + w) * exp (-w)) w = (-w) * exp (-w) := by
  have hder : HasDerivAt (fun w ↦ (1 + w) * exp (-w)) _ w :=
    ((hasDerivAt_id' _).const_add 1).fun_mul (hasDerivAt_id' _).fun_neg.exp
  rw [hder.deriv]
  ring

end ElectronCaptureByAnIonisedDonor
